import Mathlib

/-!
# Diffusion and migration in a binary salt at a cation-discharging electrode

A fully dissociated binary salt in dilute, ideal, isothermal solution carries a steady current through a stagnant film at an electrode. Only the cation is discharged; the anion has zero flux. The solution is electroneutral, and the constant diffusivities obey the Nernst–Einstein relation.

The local cation concentration, in a fixed unit, is x. The cation has charge number z and the anion −n, so the anion concentration is z·x/n. The electric potential in units of RT/F is log x / n, up to an additive constant. Derivatives are taken with respect to x. Distance is measured from the electrode into the solution, and fluxes towards the electrode count as positive.

Da and Dx are the diffusivities of cation and anion. The salt diffusivity is Da·Dx·(z + n)/(z·Da + n·Dx), and the cation transference number is z·Da/(z·Da + n·Dx).
-/

open Real

namespace DiffusionAndMigrationInABinary

/-- With the potential log x / n, the diffusion and migration terms of the anion flux cancel. -/
theorem anion_diffusion_add_migration_eq_zero (x z n : ℝ) (hx : 0 < x) (hz : 0 < z) (hn : 0 < n) :
    deriv (fun x ↦ z * x / n) x - n * (z * x / n) * deriv (fun x ↦ log x / n) x = 0 := by
  have hder1 : HasDerivAt (fun x ↦ z * x / n) _ x :=
    ((hasDerivAt_id' _).const_mul z).div_const n
  have hder2 : HasDerivAt (fun x ↦ log x / n) _ x :=
    ((hasDerivAt_id' _).log (by positivity)).div_const n
  rw [hder1.deriv, hder2.deriv]
  field_simp
  ring

/-- With the potential log x / n, the diffusion and migration terms of the cation flux towards the electrode, divided by the cation diffusivity and by the gradient of x, add up to 1 + z/n. -/
theorem cation_diffusion_add_migration_eq_one_add_charge_ratio (x z n : ℝ) (hx : 0 < x) (hz : 0 < z) (hn : 0 < n) :
    deriv (fun x ↦ x) x + z * x * deriv (fun x ↦ log x / n) x = 1 + z / n := by
  have hder1 : HasDerivAt (fun x ↦ x) _ x :=
    hasDerivAt_id' _
  have hder2 : HasDerivAt (fun x ↦ log x / n) _ x :=
    ((hasDerivAt_id' _).log (by positivity)).div_const n
  rw [hder1.deriv, hder2.deriv]
  field_simp

/-- The salt diffusivity divided by one minus the cation transference number equals the cation diffusivity times 1 + z/n. -/
theorem salt_diffusivity_div_one_sub_transference_eq (z n Da Dx : ℝ) (hz : 0 < z) (hn : 0 < n) (hDa : 0 < Da) (hDx : 0 < Dx)
    (hne : 1 - z * Da / (z * Da + n * Dx) ≠ 0) :
    Da * Dx * (z + n) / (z * Da + n * Dx) / (1 - z * Da / (z * Da + n * Dx)) = Da * (1 + z / n) := by
  field_simp
  ring

end DiffusionAndMigrationInABinary
